import Mathlib

/-!
# Dollard's logarithmic phase and the laboratory angle in Coulomb scattering

Two spinless, nonrelativistic point charges repel through the potential kap/r, with kap > 0. Here ms is the reduced mass, p the magnitude of the relative momentum, hb the reduced Planck constant and t > 0 the time. Dollard's reference motion multiplies the momentum wave function by exp(−iΦ), where Φ = p²t/(2·ms·hb) + ηL, with Sommerfeld parameter η = kap·ms/(hb·p) and L = log(2p²t/(ms·hb)). The head-on turning distance is d = kap/(p²/(2·ms)). The convergence proof for the modified wave operators integrates a bound proportional to Λ³/t², where Λ = 1 + log t and t is measured in units of a fixed time. For a target initially at rest, gg is the projectile-to-target mass ratio and cc the cosine of the centre-of-mass scattering angle. The laboratory angle has cosine (cc + gg)/√D, with D = 1 + 2·gg·cc + gg².
-/

open Real

namespace DollardSLogarithmicPhaseAndThe

/-- For positive time, hb times the derivative of the reference phase Φ with respect to p equals the free flight distance p·t/ms minus the logarithmic lag (d/2)(L − 2). -/
theorem dollard_phase_momentum_derivative (t p ms hb kap : ℝ) (ht : 0 < t) (hp : 0 < p) (hms : 0 < ms) (hhb : 0 < hb)
    (hkap : 0 < kap) :
    hb * deriv (fun p ↦ p ^ 2 * t / (2 * ms * hb) + kap * ms / (hb * p) * log (2 * p ^ 2 * t / (ms * hb))) p = p * t / ms - kap / (p ^ 2 / (2 * ms)) / 2 * (log (2 * p ^ 2 * t / (ms * hb)) - 2) := by
  have hder : HasDerivAt (fun p ↦ p ^ 2 * t / (2 * ms * hb) + kap * ms / (hb * p) * log (2 * p ^ 2 * t / (ms * hb))) _ p :=
    ((((hasDerivAt_id' _).fun_pow 2).mul_const t).div_const (2 * ms * hb)).fun_add (((hasDerivAt_const _ (kap * ms)).fun_div ((hasDerivAt_id' _).const_mul hb) (by positivity)).fun_mul ((((((hasDerivAt_id' _).fun_pow 2).const_mul 2).mul_const t).div_const (ms * hb)).log (by positivity)))
  rw [hder.deriv]
  field_simp
  ring

/-- For t > 0 and Λ = 1 + log t, the time derivative of (Λ³ + 3Λ² + 6Λ + 6)/t is −Λ³/t². -/
theorem antiderivative_of_log_cubed_bound (t : ℝ) (ht : 0 < t) :
    -deriv (fun t ↦ ((1 + log t) ^ 3 + 3 * (1 + log t) ^ 2 + 6 * (1 + log t) + 6) / t) t = (1 + log t) ^ 3 / t ^ 2 := by
  have hder : HasDerivAt (fun t ↦ ((1 + log t) ^ 3 + 3 * (1 + log t) ^ 2 + 6 * (1 + log t) + 6) / t) _ t :=
    (((((((hasDerivAt_id' _).log (by positivity)).const_add 1).fun_pow 3).fun_add (((((hasDerivAt_id' _).log (by positivity)).const_add 1).fun_pow 2).const_mul 3)).fun_add ((((hasDerivAt_id' _).log (by positivity)).const_add 1).const_mul 6)).add_const 6).fun_div (hasDerivAt_id' _) (by positivity)
  rw [hder.deriv]
  field_simp
  ring

/-- For a positive mass ratio gg and a positive centre-of-mass cosine cc, the derivative of the laboratory cosine (cc + gg)/√D with respect to cc is (1 + gg·cc)/(√D)³. -/
theorem lab_cosine_derivative_wrt_cm_cosine (cc gg : ℝ) (hcc : 0 < cc) (hgg : 0 < gg) :
    deriv (fun cc ↦ (cc + gg) / √(1 + 2 * gg * cc + gg ^ 2)) cc = (1 + gg * cc) / (√(1 + 2 * gg * cc + gg ^ 2)) ^ 3 := by
  have hder : HasDerivAt (fun cc ↦ (cc + gg) / √(1 + 2 * gg * cc + gg ^ 2)) _ cc :=
    ((hasDerivAt_id' _).add_const gg).fun_div (((((hasDerivAt_id' _).const_mul (2 * gg)).const_add 1).add_const (gg ^ 2)).sqrt (by positivity)) (by positivity)
  rw [hder.deriv]
  field_simp
  rw [Real.sq_sqrt (by positivity)]
  ring

end DollardSLogarithmicPhaseAndThe
